import Mathlib

/-!
# Adatom diffusion length and density on a crystal terrace

Non-interacting adatoms hop on a square lattice of spacing a with total rate Γ = ν·exp(−E_diff/(kbs·th)) and desorb with rate 1/tau = ν·exp(−E_des/(kbs·th)). Here th is the temperature, kbs the Boltzmann constant, ν a common prefactor and tau the mean lifetime before desorption; Eg = E_des − E_diff is the desorption barrier minus the hopping barrier. With diffusion coefficient D = a²Γ/4, the diffusion length is ell = √(D·tau) = (a/2)·exp(Eg/(2·kbs·th)).

Atoms adsorb with uniform flux f per unit area and time. On an initially empty terrace without steps or islands, nt is the adatom density at time t. Between absorbing steps at x = ±w/2, a distance w apart, the steady continuum density is n(x) = f·tau·(1 − cosh(x/ell)/cosh(w/(2·ell))). All variables in the theorems are positive.
-/

open Real

namespace AdatomDiffusionLengthAndDensityOn

/-- At fixed lattice spacing and barrier difference, the derivative of the logarithm of the diffusion length (a/2)·exp(Eg/(2·kbs·th)) with respect to the temperature th is −Eg/(2·kbs·th²). -/
theorem log_diffusion_length_temperature_derivative (a th kbs Eg : ℝ) (ha : 0 < a) (hth : 0 < th) (hkbs : 0 < kbs) (hEg : 0 < Eg) :
    deriv (fun th ↦ log (a / 2 * exp (Eg / (2 * kbs * th)))) th = (-Eg) / (2 * kbs * th ^ 2) := by
  have hder : HasDerivAt (fun th ↦ log (a / 2 * exp (Eg / (2 * kbs * th)))) _ th :=
    (((hasDerivAt_const _ Eg).fun_div ((hasDerivAt_id' _).const_mul (2 * kbs)) (by positivity)).exp.const_mul (a / 2)).log (by positivity)
  rw [hder.deriv]
  field_simp
  ring

/-- The adatom density nt = f·tau·(1 − exp(−t/tau)) on a terrace without steps has the time derivative f − nt/tau, the adsorbing flux minus the desorbing flux. -/
theorem stepless_density_satisfies_rate_equation (t tau f nt : ℝ) (ht : 0 < t) (htau : 0 < tau) (hf : 0 < f)
    (ent : nt = f * tau * (1 - exp ((-t) / tau))) :
    deriv (fun t ↦ f * tau * (1 - exp ((-t) / tau))) t = f - nt / tau := by
  subst ent
  have hder : HasDerivAt (fun t ↦ f * tau * (1 - exp ((-t) / tau))) _ t :=
    (((hasDerivAt_id' _).fun_neg.div_const tau).exp.const_sub 1).const_mul (f * tau)
  rw [hder.deriv]
  field_simp
  ring

/-- The steady density profile f·tau·(1 − cosh(x/ell)/cosh(w/(2·ell))) is zero at the step at x = w/2. -/
theorem steady_density_profile_vanishes_at_step (tau f w ell : ℝ) (htau : 0 < tau) (hf : 0 < f) (hw : 0 < w) (hell : 0 < ell) :
    f * tau * (1 - cosh (w / 2 / ell) / cosh (w / (2 * ell))) = 0 := by
  field_simp
  ring

end AdatomDiffusionLengthAndDensityOn
